import Mathlib

/-!
# Effective pumping speed of a pump behind a valve

An ideal gas of one species and one temperature flows steadily from a chamber through a valve into a pump with zero base pressure. With a reservoir between valve and pump, u is the pump speed and g the valve conductance, both positive and independent of pressure. The speed delivered to the chamber is taken as S = u·g/(u + g).

Alternatively, the pump is bolted directly to the valve, and the valve openings and pump inlet have equal areas. Then w is the probability that a molecule entering the valve passes through, in either direction, and z is the probability that a molecule reaching the pump inlet is captured. Both are assumed to apply at every crossing. Summing over repeated attempts gives a = w·z/(w + z − w·z), taken here as the total capture probability of a molecule entering the valve from the chamber.
-/

open Real

namespace EffectivePumpingSpeedOfAPump

/-- The chamber speed S minus half the valve conductance g equals g(u − g)/(2(u + g)), where u is the pump speed. -/
theorem chamber_speed_sub_half_conductance (u g : ℝ) (hu : 0 < u) (hg : 0 < g) :
    u * g / (u + g) - g / 2 = g * (u - g) / (2 * (u + g)) := by
  field_simp
  ring

/-- At fixed valve conductance g, the relative sensitivity of the chamber speed to the pump speed, u·∂(ln S)/∂u, equals g/(u + g). -/
theorem relative_sensitivity_of_chamber_speed_to_pump_speed (u g : ℝ) (hu : 0 < u) (hg : 0 < g) :
    u * deriv (fun u ↦ log (u * g / (u + g))) u = g / (u + g) := by
  have hder : HasDerivAt (fun u ↦ log (u * g / (u + g))) _ u :=
    (((hasDerivAt_id' _).mul_const g).fun_div ((hasDerivAt_id' _).add_const g) (by positivity)).log (by positivity)
  rw [hder.deriv]
  field_simp
  ring

/-- At fixed pump speed u, the relative sensitivity of the chamber speed to the valve conductance, g·∂(ln S)/∂g, equals u/(u + g). -/
theorem relative_sensitivity_of_chamber_speed_to_conductance (u g : ℝ) (hu : 0 < u) (hg : 0 < g) :
    g * deriv (fun g ↦ log (u * g / (u + g))) g = u / (u + g) := by
  have hder : HasDerivAt (fun g ↦ log (u * g / (u + g))) _ g :=
    (((hasDerivAt_id' _).const_mul u).fun_div ((hasDerivAt_id' _).const_add u) (by positivity)).log (by positivity)
  rw [hder.deriv]
  field_simp
  ring

/-- For the direct joint, the valve's transmission probability w minus the total capture probability a equals w²(1 − z)/(w + z − w·z), for positive w and z and a nonzero denominator. -/
theorem valve_transmission_sub_total_capture_probability (w z : ℝ) (hw : 0 < w) (hz : 0 < z) (hne : w + z - w * z ≠ 0) :
    w - w * z / (w + z - w * z) = w ^ 2 * (1 - z) / (w + z - w * z) := by
  field_simp
  ring

/-- For the direct joint, the pump's capture probability z minus the total capture probability a equals z²(1 − w)/(w + z − w·z), for positive w and z and a nonzero denominator. -/
theorem pump_capture_sub_total_capture_probability (w z : ℝ) (hw : 0 < w) (hz : 0 < z) (hne : w + z - w * z ≠ 0) :
    z - w * z / (w + z - w * z) = z ^ 2 * (1 - w) / (w + z - w * z) := by
  grind

end EffectivePumpingSpeedOfAPump
